import Mathlib

/-!
# Torsion of a 14-electron H–A–B–H molecule: filled-orbital repulsion and reduced moment of inertia

A 14-electron chain H–A–B–H with fixed bond lengths and right bond angles twists through the dihedral angle φ. Orbitals of the fragments AH and BH interact to second order in their coupling.

In the pair energy, e1 and e2 are the energies of two doubly filled orbitals on different fragments, s is their overlap and tt their Hamiltonian element. Elsewhere s and tt are the overlap Sπ and Hamiltonian element βπ of parallel p functions on A and B perpendicular to the A–B axis. A filled orbital of energy e1 has the parameter t = e1·s − tt, assumed positive; shift is a constant added to all orbital energies.

The p lone pairs on A and B have t values ta, tb. The A–H and B–H bonds have t values ua, ub and heavy-atom weights wa, wb. Ia, Ib are the hydrogens' moments of inertia about the axis.
-/

open Real

namespace TorsionOfAElectronHA

/-- For two doubly filled orbitals with different energies and positive overlap, the second-order energy shifts of the four electrons add up to 2s·((e1 + e2)·s − 2·tt). The energy denominator e1 − e2 cancels. -/
theorem filled_pair_energy_denominator_cancels (e1 e2 tt s : ℝ) (hs : 0 < s) (hne : e1 - e2 ≠ 0) :
    2 * ((tt - e1 * s) ^ 2 - (tt - e2 * s) ^ 2) / (e1 - e2) = 2 * s * ((e1 + e2) * s - 2 * tt) := by
  field_simp
  ring

/-- A change of the energy zero, which adds shift to the orbital energy e1 and shift·s to the Hamiltonian element tt, leaves the parameter t = e1·s − tt unchanged. -/
theorem coupling_parameter_independent_of_energy_zero (e1 tt shift s : ℝ) (hs : 0 < s) :
    (e1 + shift) * s - (tt + shift * s) = e1 * s - tt := by
  ring

/-- The repulsive part of the coefficient of −sin²φ in the torsional energy is the sum of the lone pair–lone pair and bond–bond repulsion coefficients minus the two lone pair–bond ones. Collected by fragment, it equals 2s·((1 − wb)(ta − wa·ua) + (1 − wa)(tb − wb·ub)). -/
theorem twofold_repulsion_coefficient_collected_by_fragment (s wa wb ta tb ua ub : ℝ) (hs : 0 < s) (hwa : 0 < wa) (hwb : 0 < wb) (hta : 0 < ta)
    (htb : 0 < tb) (hua : 0 < ua) (hub : 0 < ub) :
    2 * s * (ta + tb) + wa * wb * 2 * s * (ua + ub) - wb * 2 * s * (ta + ub) - wa * 2 * s * (tb + ua) = 2 * s * ((1 - wb) * (ta - wa * ua) + (1 - wa) * (tb - wb * ub)) := by
  ring

/-- With the two hydrogens turning at the fractions Ib/(Ia + Ib) and Ia/(Ia + Ib) of the torsional rate dφ/dt, as they do at zero total angular momentum, the coefficient of ½(dφ/dt)² in the kinetic energy equals the reduced moment of inertia Ia·Ib/(Ia + Ib). -/
theorem torsional_inertia_eq_reduced_moment (Ia Ib : ℝ) (hIa : 0 < Ia) (hIb : 0 < Ib) :
    Ia * (Ib / (Ia + Ib)) ^ 2 + Ib * (Ia / (Ia + Ib)) ^ 2 = Ia * Ib / (Ia + Ib) := by
  field_simp
  ring

end TorsionOfAElectronHA
